import Mathlib

/-!
# Self-heating of a metal line whose resistance rises linearly with temperature

A metal line at uniform temperature rise uu above a heat sink has resistance R = R₀(1+aa·uu), with temperature coefficient aa. Its heat balance is C·d(uu)/dt = P − uu/Rₜ, with Joule power P, constant heat capacity C and constant thermal resistance Rₜ. The variable tt is time in units of CRₜ.

At constant current I, the feedback parameter is xx = aa·I²R₀Rₜ. For xx<1 the steady rise is xx/(aa(1−xx)) and the gain is G = 1/(1−xx).

The meanings of ss and RR vary. In the sensitivity to current, ss is I and RR is R₀Rₜ. In the sensitivity to aa, RR is I²R₀Rₜ. In the finite change, ss is a factor multiplying I²R₀Rₜ. For a voltage source E behind series resistance Rs, RR is R₀, and steady states satisfy F(uu) = E²Rₜ, where F(uu) = uu(R+Rs)²/R.
-/

open Real

namespace SelfHeatingOfAMetalLine

/-- For xx ≠ 1, the rise u(tt) = xx/(aa(1−xx))·(1 − exp(−(1−xx)tt)) satisfies the constant-current heat balance du/d(tt) = xx/aa − (1−xx)u, with the last term written out. -/
theorem transient_rise_solves_heat_balance (aa tt xx : ℝ) (haa : 0 < aa) (htt : 0 < tt) (hxx : 0 < xx) (hne : aa * (1 - xx) ≠ 0) :
    deriv (fun tt ↦ xx / (aa * (1 - xx)) * (1 - exp ((-(1 - xx)) * tt))) tt = xx / aa - xx / aa * (1 - exp ((-(1 - xx)) * tt)) := by
  have hder : HasDerivAt (fun tt ↦ xx / (aa * (1 - xx)) * (1 - exp ((-(1 - xx)) * tt))) _ tt :=
    (((hasDerivAt_id' _).const_mul (-(1 - xx))).exp.const_sub 1).const_mul (xx / (aa * (1 - xx)))
  rw [hder.deriv]
  grind

/-- The logarithmic derivative of the steady-rise expression I²R₀Rₜ/(1 − aa·I²R₀Rₜ) with respect to ln I is 2/(1 − aa·I²R₀Rₜ), twice the gain. -/
theorem rise_sensitivity_to_current_eq_twice_gain (aa RR ss : ℝ) (haa : 0 < aa) (hRR : 0 < RR) (hss : 0 < ss)
    (hne : ss ^ 2 * RR / (1 - aa * ss ^ 2 * RR) ≠ 0) (hne1 : 1 - aa * ss ^ 2 * RR ≠ 0) :
    ss * deriv (fun ss ↦ ss ^ 2 * RR / (1 - aa * ss ^ 2 * RR)) ss / (ss ^ 2 * RR / (1 - aa * ss ^ 2 * RR)) = 2 / (1 - aa * ss ^ 2 * RR) := by
  have hder : HasDerivAt (fun ss ↦ ss ^ 2 * RR / (1 - aa * ss ^ 2 * RR)) _ ss :=
    (((hasDerivAt_id' _).fun_pow 2).mul_const RR).fun_div (((((hasDerivAt_id' _).fun_pow 2).const_mul aa).mul_const RR).const_sub 1) hne1
  rw [hder.deriv]
  field_simp
  ring

/-- At fixed I²R₀Rₜ, the logarithmic derivative of the steady-rise expression with respect to ln aa is 1/(1 − aa·I²R₀Rₜ) − 1, the gain minus one. -/
theorem rise_sensitivity_to_temperature_coefficient_eq_gain_sub_one (aa RR : ℝ) (haa : 0 < aa) (hRR : 0 < RR) (hne : RR / (1 - aa * RR) ≠ 0)
    (hne1 : 1 - aa * RR ≠ 0) :
    aa * deriv (fun aa ↦ RR / (1 - aa * RR)) aa / (RR / (1 - aa * RR)) = 1 / (1 - aa * RR) - 1 := by
  have hder : HasDerivAt (fun aa ↦ RR / (1 - aa * RR)) _ aa :=
    (hasDerivAt_const _ RR).fun_div (((hasDerivAt_id' _).mul_const RR).const_sub 1) hne1
  rw [hder.deriv]
  field_simp
  ring

/-- Multiplying I²R₀Rₜ by ss at fixed aa, so that xx becomes ss·xx, changes the steady-rise expression by the fraction (ss − 1)/(1 − ss·xx). -/
theorem fractional_change_of_rise_under_finite_scaling (ss xx : ℝ) (hss : 0 < ss) (hxx : 0 < xx) (hne : xx / (1 - xx) ≠ 0)
    (hne1 : 1 - ss * xx ≠ 0) (hne2 : 1 - xx ≠ 0) :
    ss * xx / (1 - ss * xx) / (xx / (1 - xx)) - 1 = (ss - 1) / (1 - ss * xx) := by
  field_simp
  ring

/-- For a source behind a series resistance Rs > 0, the function F(uu) = uu(R+Rs)²/R has the logarithmic slope d ln F/d ln uu = 1 − γ·aa·uu/(1 + aa·uu), where γ = (Rs − R)/(Rs + R). -/
theorem log_slope_of_series_source_steady_state_function (aa RR Rs uu : ℝ) (haa : 0 < aa) (hRR : 0 < RR) (hRs : 0 < Rs) (huu : 0 < uu) :
    uu * deriv (fun uu ↦ log (uu * (RR * (1 + aa * uu) + Rs) ^ 2 / (RR * (1 + aa * uu)))) uu = 1 - (Rs - RR * (1 + aa * uu)) / (Rs + RR * (1 + aa * uu)) * aa * uu / (1 + aa * uu) := by
  have hder : HasDerivAt (fun uu ↦ log (uu * (RR * (1 + aa * uu) + Rs) ^ 2 / (RR * (1 + aa * uu)))) _ uu :=
    (((hasDerivAt_id' _).fun_mul ((((((hasDerivAt_id' _).const_mul aa).const_add 1).const_mul RR).add_const Rs).fun_pow 2)).fun_div ((((hasDerivAt_id' _).const_mul aa).const_add 1).const_mul RR) (by positivity)).log (by positivity)
  rw [hder.deriv]
  field_simp
  ring

end SelfHeatingOfAMetalLine
